import Mathlib

/-!
# Strain and bending stiffness of two wafers bonded flat

Two wafers of the same cubic crystal with (001) faces, stress-free at their initial curvatures k1 and k2, are held flat, bonded without slip and released. Linear thin-plate theory applies. Wafer 1, of thickness h1, lies below wafer 2, of thickness h2; H is the total thickness. The stack has curvature k. Curvatures are positive when the centre stands higher than the edge, and tensile strain is positive. zI is the height of the bonded interface above the mid-plane of the stack.

C11 and C12 are the elastic stiffnesses, ee is the elastic strain common to both in-plane directions, and ez is the strain normal to the plate when no stress acts in that direction. Bending stiffnesses are given without their common factor, so that a single plate of thickness h has stiffness h³.
-/

open Real

namespace StrainAndBendingStiffnessOfTwo

/-- With equal strains in both in-plane directions and no stress normal to the plate, the in-plane stress is the strain times the modulus C11 + C12 − 2·C12²/C11. -/
theorem in_plane_stress_eq_biaxial_modulus_mul_strain (C11 C12 ee ez : ℝ) (hC11 : 0 < C11) (hC12 : 0 < C12) (eez : ez = (-2) * C12 * ee / C11) :
    C11 * ee + C12 * ee + C12 * ez = (C11 + C12 - 2 * C12 ^ 2 / C11) * ee := by
  subst eez
  ring

/-- At the bonded interface, the strain of wafer 2 minus that of wafer 1 is (k1·h1 + k2·h2)/2, whatever the curvature k of the stack. -/
theorem interface_strain_difference_independent_of_stack_curvature (h1 h2 k k1 k2 zI : ℝ) (hh1 : 0 < h1) (hh2 : 0 < h2) (ezI : zI = (h1 - h2) / 2) :
    k * zI - k2 * (zI - h1 / 2) - (k * zI - k1 * (zI + h2 / 2)) = (k1 * h1 + k2 * h2) / 2 := by
  subst ezI
  ring

/-- The bending stiffnesses of the two separate wafers, together with the contribution 3·h1·h2·H from the couple of their opposite in-plane forces, add up to the stiffness of a single plate of the total thickness. -/
theorem wafer_stiffnesses_add_couple_eq_stack_stiffness (h1 h2 H : ℝ) (hh1 : 0 < h1) (hh2 : 0 < h2) (eH : H = h1 + h2) :
    h1 ^ 3 + h2 ^ 3 + 3 * h1 * h2 * H = H ^ 3 := by
  subst eH
  ring

/-- The summed bending stiffness of the two separate wafers, divided by that of the bonded stack, is 1 − 3s(1 − s), where s = h1/H is the share of wafer 1 in the total thickness. -/
theorem separate_to_bonded_stiffness_ratio (h1 h2 H : ℝ) (hh1 : 0 < h1) (hh2 : 0 < h2) (eH : H = h1 + h2) :
    (h1 ^ 3 + h2 ^ 3) / H ^ 3 = 1 - 3 * (h1 / H) * (1 - h1 / H) := by
  subst eH
  field_simp
  ring

end StrainAndBendingStiffnessOfTwo
